import Mathlib

/-!
# Growth of a conducting filament at the compliance current

A single filament of uniform cross-section, fixed length d and constant resistivity ρ carries the current during a set pulse. Its area is assumed to grow at the rate a·exp(V/V₀), where V is the voltage across it and a, V₀ are positive constants. Once the current is clamped at the compliance value Ic, Ohm's law gives V = K/A, with A the area and K = Ic·ρ·d.

In the theorems, y is the area A, k is K, r is the growth prefactor a (area per time), and w is the voltage scale V₀, so k/y is the voltage V. The variable s = K/(V₀·A) is the voltage in units of V₀. It is the integration variable in G(x) = ∫ exp(−s)/s² ds, taken from x to ∞, through which the elapsed growth time is expressed.
-/

open Real

namespace GrowthOfAConductingFilamentAt

/-- At constant current, the derivative of the voltage V = k/y with respect to the area y, multiplied by the area growth rate r·exp(k/(y·w)), equals −(r·V²/k)·exp(V/w). This product is the chain-rule expression for dV/dt. -/
theorem voltage_rate_at_compliance_current (y k r w : ℝ) (hy : 0 < y) (hk : 0 < k) (hr : 0 < r) (hw : 0 < w) :
    deriv (fun y ↦ k / y) y * r * exp (k / (y * w)) = (-(r * (k / y) ^ 2 / k)) * exp (k / y / w) := by
  have hder : HasDerivAt (fun y ↦ k / y) _ y :=
    (hasDerivAt_const _ k).fun_div (hasDerivAt_id' _) (by positivity)
  rw [hder.deriv]
  field_simp
  ring

/-- For positive reduced voltage s, the derivative of −exp(−s)/s², the negative of the integrand of the growth-time integral G, is exp(−s)/s² + 2·exp(−s)/s³. -/
theorem deriv_of_negated_growth_time_integrand (s : ℝ) (hs : 0 < s) :
    deriv (fun s ↦ (-exp (-s)) / s ^ 2) s = exp (-s) / s ^ 2 + 2 * exp (-s) / s ^ 3 := by
  have hder : HasDerivAt (fun s ↦ (-exp (-s)) / s ^ 2) _ s :=
    (hasDerivAt_id' _).fun_neg.exp.fun_neg.fun_div ((hasDerivAt_id' _).fun_pow 2) (by positivity)
  rw [hder.deriv]
  field_simp
  ring

end GrowthOfAConductingFilamentAt
